import Mathlib

/-!
# Structure factor of a driven lattice gas at finite time

Density fluctuations in a uniform, three-dimensional driven lattice gas obey a linear, particle-conserving Langevin equation with white noise. Across and along the drive, respectively, kp and kz are wavenumbers, Dp and Dz diffusion coefficients, and Np and Nz noise strengths (half the noise covariance amplitudes). A mode has damping rate Gam = Dp·kp² + Nz·0 + Dz·kz², and noise supplies variance at rate 2·Src, where Src = Np·kp² + Nz·kz². The structure factor is Sini initially, St at time tv, and Sinf = Src/Gam in the steady state. Rescaling the drive axis gives qz2 = (Dz/Dp)·kz² and the squared wavevector qt2 = kp² + qz2.

In a model slurry of charged spheres, nn is the number density, dd0 the Stokes–Einstein diffusivity, dde the added diffusivity along the field from fluctuating drift, and gg the dimensionless repulsion strength. All these quantities are positive.
-/

open Real

namespace StructureFactorOfADrivenLattice

/-- The structure factor St = Sinf + (Sini − Sinf)·exp(−2·Gam·tv), with Gam = Dp·kp² + Dz·kz², has derivative −2·Gam·St + 2·Src with respect to the time tv. -/
theorem structure_factor_solves_relaxation_equation (kp kz Dp Dz Np Nz tv Sini Gam Src Sinf St : ℝ) (hkp : 0 < kp) (hkz : 0 < kz)
    (hDp : 0 < Dp) (hDz : 0 < Dz) (hNp : 0 < Np) (hNz : 0 < Nz) (htv : 0 < tv)
    (hSini : 0 < Sini) (eGam : Gam = Dp * kp ^ 2 + Dz * kz ^ 2)
    (eSrc : Src = Np * kp ^ 2 + Nz * kz ^ 2) (eSinf : Sinf = Src / Gam)
    (eSt : St = Sinf + (Sini - Sinf) * exp ((-2) * Gam * tv)) :
    deriv (fun tv ↦ (Np * kp ^ 2 + Nz * kz ^ 2) / (Dp * kp ^ 2 + Dz * kz ^ 2) + (Sini - (Np * kp ^ 2 + Nz * kz ^ 2) / (Dp * kp ^ 2 + Dz * kz ^ 2)) * exp ((-2) * (Dp * kp ^ 2 + Dz * kz ^ 2) * tv)) tv = (-2) * Gam * St + 2 * Src := by
  subst eSt eSinf eSrc eGam
  have hder : HasDerivAt (fun tv ↦ (Np * kp ^ 2 + Nz * kz ^ 2) / (Dp * kp ^ 2 + Dz * kz ^ 2) + (Sini - (Np * kp ^ 2 + Nz * kz ^ 2) / (Dp * kp ^ 2 + Dz * kz ^ 2)) * exp ((-2) * (Dp * kp ^ 2 + Dz * kz ^ 2) * tv)) _ tv :=
    (((hasDerivAt_id' _).const_mul ((-2) * (Dp * kp ^ 2 + Dz * kz ^ 2))).exp.const_mul (Sini - (Np * kp ^ 2 + Nz * kz ^ 2) / (Dp * kp ^ 2 + Dz * kz ^ 2))).const_add ((Np * kp ^ 2 + Nz * kz ^ 2) / (Dp * kp ^ 2 + Dz * kz ^ 2))
  rw [hder.deriv]
  field_simp
  ring

/-- At time zero, the expression for the time-dependent structure factor equals Sini. -/
theorem structure_factor_initial_value (kp kz Dp Dz Np Nz Sini : ℝ) (hkp : 0 < kp) (hkz : 0 < kz) (hDp : 0 < Dp) (hDz : 0 < Dz)
    (hNp : 0 < Np) (hNz : 0 < Nz) (hSini : 0 < Sini) :
    (Np * kp ^ 2 + Nz * kz ^ 2) / (Dp * kp ^ 2 + Dz * kz ^ 2) + (Sini - (Np * kp ^ 2 + Nz * kz ^ 2) / (Dp * kp ^ 2 + Dz * kz ^ 2)) * exp ((-2) * (Dp * kp ^ 2 + Dz * kz ^ 2) * 0) = Sini := by
  norm_num

/-- The steady-state structure factor equals Np/Dp + Δ·qz2/qt2, where Δ = Nz/Dz − Np/Dp is the difference between the noise-to-diffusion ratios along and across the drive. -/
theorem steady_structure_factor_in_rescaled_wavevector (kp kz Dp Dz Np Nz Gam Src Sinf qz2 qt2 : ℝ) (hkp : 0 < kp) (hkz : 0 < kz) (hDp : 0 < Dp)
    (hDz : 0 < Dz) (hNp : 0 < Np) (hNz : 0 < Nz) (eGam : Gam = Dp * kp ^ 2 + Dz * kz ^ 2)
    (eSrc : Src = Np * kp ^ 2 + Nz * kz ^ 2) (eSinf : Sinf = Src / Gam)
    (eqz2 : qz2 = Dz / Dp * kz ^ 2) (eqt2 : qt2 = kp ^ 2 + qz2) :
    Sinf = Np / Dp + (Nz / Dz - Np / Dp) * qz2 / qt2 := by
  subst eqt2 eqz2 eSinf eSrc eGam
  field_simp
  ring

/-- Starting from the initial value Np/Dp, the structure factor at time tv equals Np/Dp + Δ·qz2·(1 − exp(−qt2·ℓ²/4))/qt2. Here Δ = Nz/Dz − Np/Dp, and ℓ² = 8·Dp·tv is the squared diffusion length. -/
theorem finite_time_structure_factor_in_rescaled_wavevector (kp kz Dp Dz Np Nz tv qz2 qt2 : ℝ) (hkp : 0 < kp) (hkz : 0 < kz) (hDp : 0 < Dp)
    (hDz : 0 < Dz) (hNp : 0 < Np) (hNz : 0 < Nz) (htv : 0 < tv)
    (eqz2 : qz2 = Dz / Dp * kz ^ 2) (eqt2 : qt2 = kp ^ 2 + qz2) :
    (Np * kp ^ 2 + Nz * kz ^ 2) / (Dp * kp ^ 2 + Dz * kz ^ 2) + (Np / Dp - (Np * kp ^ 2 + Nz * kz ^ 2) / (Dp * kp ^ 2 + Dz * kz ^ 2)) * exp ((-2) * (Dp * kp ^ 2 + Dz * kz ^ 2) * tv) = Np / Dp + (Nz / Dz - Np / Dp) * qz2 * (1 - exp ((-qt2) * 8 * Dp * tv / 4)) / qt2 := by
  subst eqt2 eqz2
  field_simp
  ring

/-- In the model slurry, the noise-to-diffusion ratio is nn·(dd0 + dde)/Dz along the field, with Dz = dd0·(1 + gg) + dde, and nn/(1 + gg) across it. The first minus the second equals nn·gg·dde/((1 + gg)·Dz). -/
theorem slurry_noise_to_diffusion_ratio_difference (nn dd0 dde gg : ℝ) (hnn : 0 < nn) (hdd0 : 0 < dd0) (hdde : 0 < dde) (hgg : 0 < gg) :
    nn * (dd0 + dde) / (dd0 * (1 + gg) + dde) - nn / (1 + gg) = nn * gg * dde / ((1 + gg) * (dd0 * (1 + gg) + dde)) := by
  field_simp
  ring

end StructureFactorOfADrivenLattice
